import Mathlib

/-!
# Grain load and cracking load in the polishing of β-Ga₂O₃ with alumina

Alumina grains in a single layer between pad and wafer polish β-Ga₂O₃. The pad presses on the projected area of every load-bearing grain with the same mean pressure. These grains have two diameters, d1 and d2 (of circles with the same projected area), and n1 and n2 are their numbers per nominal wafer area. fmix is their total projected area divided by the nominal wafer area, and ps is the normal force they carry divided by that same area.

Each grain makes a plastic contact, taken as a circle, with mean pressure Hs, the wafer's hardness. Below it lies a penny-shaped flaw whose radius is be times the contact radius, opened by a uniform tension th·Hs in an infinite, isotropic, linearly elastic solid. Ks is the wafer's toughness (critical stress intensity factor), and acs is the contact radius at which cracking starts.
-/

open Real

namespace GrainLoadAndCrackingLoadIn

/-- If each grain of diameter d carries the load π·d²·ps/(4·fmix), the loads of all grains of both sizes, per nominal wafer area, add up to the polishing pressure ps. -/
theorem grain_loads_of_two_sizes_sum_to_polishing_pressure (ps n1 n2 d1 d2 fmix : ℝ) (hps : 0 < ps) (hn1 : 0 < n1) (hn2 : 0 < n2) (hd1 : 0 < d1)
    (hd2 : 0 < d2) (efmix : fmix = π * (n1 * d1 ^ 2 + n2 * d2 ^ 2) / 4) :
    n1 * π * d1 ^ 2 * ps / (4 * fmix) + n2 * π * d2 ^ 2 * ps / (4 * fmix) = ps := by
  subst efmix
  field_simp

/-- If the critical contact radius acs is π·Ks²/(4·be·th²·Hs²), the load π·Hs·acs² on the contact equals Ks⁴/Hs³ times the factor π³/(16·be²·th⁴). -/
theorem cracking_load_from_critical_contact_radius (Ks Hs th be acs : ℝ) (hKs : 0 < Ks) (hHs : 0 < Hs) (hth : 0 < th) (hbe : 0 < be)
    (eacs : acs = π * Ks ^ 2 / (4 * be * th ^ 2 * Hs ^ 2)) :
    π * Hs * acs ^ 2 = π ^ 3 / (16 * be ^ 2 * th ^ 4) * Ks ^ 4 / Hs ^ 3 := by
  subst eacs
  field_simp
  ring

end GrainLoadAndCrackingLoadIn
